import Mathlib

/-!
# Relative velocity in a mixture of two Maxwellian gases: two quadratic identities

One particle is drawn at random from each of two classical, nonrelativistic ideal gases, with particle masses m1 and m2 and temperatures T₁ and T₂. Their velocities v₁ and v₂ are assumed independent and Maxwellian with zero mean in a common frame. Each Cartesian component has variance s1 = kT₁/m1 or s2 = kT₂/m2, respectively, where k is the Boltzmann constant. The joint density is therefore proportional to exp[−(|v₁|²/s1 + |v₂|²/s2)/2].

The theorems are algebraic identities for one Cartesian component. Along that axis, u is the component of the relative velocity v₁ − v₂, Vc is that of the centre-of-mass velocity (m1·v₁ + m2·v₂)/(m1 + m2), and x is that of v₂, so x + u is that of v₁. Both theorems are stated for u > 0, with positive masses or variances.
-/

open Real

namespace RelativeVelocityInAMixtureOf

/-- Along one axis, twice the kinetic energy of two particles with velocity components Vc + m2·u/(m1 + m2) and Vc − m1·u/(m1 + m2) equals the total mass times Vc² plus the reduced mass m1·m2/(m1 + m2) times u². -/
theorem kinetic_energy_splits_into_centre_of_mass_and_relative_parts (m1 m2 u Vc : ℝ) (hm1 : 0 < m1) (hm2 : 0 < m2) (hu : 0 < u) :
    m1 * (Vc + m2 * u / (m1 + m2)) ^ 2 + m2 * (Vc - m1 * u / (m1 + m2)) ^ 2 = (m1 + m2) * Vc ^ 2 + m1 * m2 / (m1 + m2) * u ^ 2 := by
  field_simp
  ring

/-- Along one axis, the quadratic form (x + u)²/s1 + x²/s2 in the exponent of the joint density equals (s1 + s2)/(s1·s2) times the square of the shifted velocity x + s2·u/(s1 + s2), plus u²/(s1 + s2). -/
theorem joint_maxwellian_exponent_completed_square (s1 s2 u x : ℝ) (hs1 : 0 < s1) (hs2 : 0 < s2) (hu : 0 < u) :
    (x + u) ^ 2 / s1 + x ^ 2 / s2 = (s1 + s2) / (s1 * s2) * (x + s2 * u / (s1 + s2)) ^ 2 + u ^ 2 / (s1 + s2) := by
  field_simp
  ring

end RelativeVelocityInAMixtureOf
